import Mathlib

/-!
# Bilayer density of a neutron supermirror from discrete interfaces and from coupled waves

A neutron supermirror is a depth-graded stack of bilayers of two equally thick layers whose scattering-length densities differ by Δρ. Interfaces are sharp and weakly reflecting, absorption in the stack is neglected, and only the first Bragg order counts. Here q is the refraction-corrected wave-vector transfer, QD is defined by QD² = 16πΔρ, and Lx = −ln(1 − R) for reflectivity R. The number of bilayers per unit q is dN/dq.

Two descriptions are taken as premises. Summing over discrete interfaces, each of Fresnel amplitude r = QD²/(4q²) to leading order, gives the phase-averaged dN/dq = Lx/(4qr²). Coupled waves in a smoothly graded profile, with coupling constant κ = 4Δρ/q, give dN/dq = q·Lx/(4π²κ²). The theorems are algebraic steps, for positive q, QD and Lx, that relate κ to r and bring both expressions to the same cubic law.
-/

open Real

namespace BilayerDensityOfANeutronSupermirror

/-- With the Fresnel amplitude r = QD²/(4q²), the discrete-interface expression 1/(4qr²) for the bilayers per unit q and per unit exponent Lx equals 4q³/QD⁴. -/
theorem discrete_interface_bilayer_density_per_unit_exponent (q QD : ℝ) (hq : 0 < q) (hQD : 0 < QD) :
    1 / (4 * q * (QD ^ 2 / (4 * q ^ 2)) ^ 2) = 4 * q ^ 3 / QD ^ 4 := by
  field_simp

/-- With the contrast Δρ = QD²/(16π), the coupling constant κ = 4Δρ/q equals QD²/(4πq). -/
theorem coupling_constant_in_terms_of_contrast_wave_vector (q QD : ℝ) (hq : 0 < q) (hQD : 0 < QD) :
    4 * (QD ^ 2 / (16 * π)) / q = QD ^ 2 / (4 * π * q) := by
  ring

/-- With κ = QD²/(4πq), the coupled-wave expression q·Lx/(4π²κ²) for the bilayers per unit q equals 4·Lx·q³/QD⁴. -/
theorem coupled_wave_bilayer_density_cubic_in_q (q QD Lx : ℝ) (hq : 0 < q) (hQD : 0 < QD) (hLx : 0 < Lx) :
    q * Lx / (4 * π ^ 2 * (QD ^ 2 / (4 * π * q)) ^ 2) = 4 * Lx * q ^ 3 / QD ^ 4 := by
  field_simp

/-- The coupling constant κ = QD²/(4πq) and the leading-order Fresnel amplitude r = QD²/(4q²) satisfy κ/q = r/π. -/
theorem coupling_over_q_eq_fresnel_amplitude_over_pi (q QD : ℝ) (hq : 0 < q) (hQD : 0 < QD) :
    QD ^ 2 / (4 * π * q) / q = QD ^ 2 / (4 * q ^ 2) / π := by
  ring

end BilayerDensityOfANeutronSupermirror
